import Mathlib

/-!
# Germane programme for a linear SiGe grade with a composition-dependent growth rate

A SiGe layer grows from silane and germane at fixed temperature and silane pressure, with a quasi-steady surface and no interdiffusion. The germanium fraction X and the germane-to-silane pressure ratio rs obey X/(1−X) = ms·rs, where ms is the germanium-to-silicon ratio of incorporation coefficients. The growth rate is Gs·exp(A·X), with constants Gs and A. The target is a grade from X0 to Xf with constant gradient gs = dX/dz in height z. At time ts this requires the fraction Xt = −ln(Us)/A, where Us = exp(−A·X0) − A·gs·Gs·ts. Rt is the programmed gas ratio at that time, and Taus is the grade's duration. Positive numbers w0, wf, wq parametrize X0 = w0/4, Xf = (1+wf)/4 and gs = wq/8. Where they occur, ms, rs, X, A, Gs and ts are assumed positive.
-/

open Real

namespace GermaneProgrammeForALinearSige

/-- The germanium fraction X = ms·rs/(1 + ms·rs) satisfies the composition law X/(1−X) = ms·rs. -/
theorem fraction_from_gas_ratio_satisfies_composition_law (ms rs : ℝ) (hms : 0 < ms) (hrs : 0 < rs) (hne : 1 - ms * rs / (1 + ms * rs) ≠ 0) :
    ms * rs / (1 + ms * rs) / (1 - ms * rs / (1 + ms * rs)) = ms * rs := by
  field_simp
  ring

/-- For X ≠ 1, the derivative of the gas ratio X/(ms·(1−X)) with respect to the germanium fraction X is 1/(ms·(1−X)²). -/
theorem deriv_gas_ratio_wrt_germanium_fraction (ms X : ℝ) (hms : 0 < ms) (hX : 0 < X) (hne : ms * (1 - X) ≠ 0)
    (hne1 : ms * (1 - X) ^ 2 ≠ 0) :
    deriv (fun X ↦ X / (ms * (1 - X))) X = 1 / (ms * (1 - X) ^ 2) := by
  have hder : HasDerivAt (fun X ↦ X / (ms * (1 - X))) _ X :=
    (hasDerivAt_id' _).fun_div (((hasDerivAt_id' _).const_sub 1).const_mul ms) hne
  rw [hder.deriv]
  field_simp
  ring

/-- For X0 > 0, Xf > 1/4, gs > 0 and a nonzero duration Taus = (exp(−A·X0) − exp(−A·Xf))/(A·gs·Gs), the argument Us of the logarithm in the composition programme equals (1 − ts/Taus)·exp(−A·X0) + (ts/Taus)·exp(−A·Xf). -/
theorem log_argument_interpolates_linearly_between_end_values (A Gs ts w0 wf wq X0 Xf gs Taus Us : ℝ) (hA : 0 < A) (hGs : 0 < Gs) (hts : 0 < ts)
    (hw0 : 0 < w0) (hwf : 0 < wf) (hwq : 0 < wq) (hne : Taus ≠ 0) (eX0 : X0 = w0 / 4)
    (eXf : Xf = 1 / 4 + wf / 4) (egs : gs = wq / 8)
    (eTaus : Taus = (exp ((-A) * X0) - exp ((-A) * Xf)) / (A * gs * Gs))
    (eUs : Us = exp ((-A) * X0) - A * gs * Gs * ts) :
    Us = (1 - ts / Taus) * exp ((-A) * X0) + ts / Taus * exp ((-A) * Xf) := by
  subst eUs eTaus egs eXf eX0
  grind

/-- For X0 > 0, Xf > 1/4, gs > 0 and Taus = (exp(−A·X0) − exp(−A·Xf))/(A·gs·Gs), the argument of the logarithm at time Taus − ts equals exp(−A·Xf) + A·gs·Gs·ts. This is the argument at time ts for the reverse grade, which starts from Xf with gradient −gs. -/
theorem log_argument_at_reversed_time_eq_reverse_grade (A Gs ts w0 wf wq X0 Xf gs Taus : ℝ) (hA : 0 < A) (hGs : 0 < Gs) (hts : 0 < ts)
    (hw0 : 0 < w0) (hwf : 0 < wf) (hwq : 0 < wq) (eX0 : X0 = w0 / 4)
    (eXf : Xf = 1 / 4 + wf / 4) (egs : gs = wq / 8)
    (eTaus : Taus = (exp ((-A) * X0) - exp ((-A) * Xf)) / (A * gs * Gs)) :
    exp ((-A) * (w0 / 4)) - A * (wq / 8) * Gs * (Taus - ts) = exp ((-A) * Xf) + A * gs * Gs * ts := by
  subst eTaus egs eXf eX0
  field_simp
  ring

/-- For X0 > 0, gs > 0 and nonzero denominators, the gas programme Rt = −ln(Us)/(ms·(A + ln Us)) equals Xt/(ms·(1−Xt)), the ratio that the composition law assigns to the fraction Xt = −ln(Us)/A. -/
theorem gas_programme_eq_ratio_for_programmed_fraction (A ms Gs ts w0 wq X0 gs Us Rt Xt : ℝ) (hA : 0 < A) (hms : 0 < ms) (hGs : 0 < Gs)
    (hts : 0 < ts) (hw0 : 0 < w0) (hwq : 0 < wq) (hne : ms * (A + log Us) ≠ 0)
    (hne1 : ms * (1 - Xt) ≠ 0) (eX0 : X0 = w0 / 4) (egs : gs = wq / 8)
    (eUs : Us = exp ((-A) * X0) - A * gs * Gs * ts)
    (eRt : Rt = (-log Us) / (ms * (A + log Us))) (eXt : Xt = (-log Us) / A) :
    Rt = Xt / (ms * (1 - Xt)) := by
  subst eXt eRt eUs egs eX0
  field_simp
  ring

end GermaneProgrammeForALinearSige
